import Mathlib

/-!
# Attraction integrals and finite-size shifts for a Gaussian nucleus

For two s Gaussians, g and q are their exponents, Az and Bz their centres' z coordinates, and zc the electron's z coordinate.

The nucleus is a Gaussian charge cloud with rms radius r and exponent η = 3/(2r²). A normalised Gaussian electron function of exponent p/2 is centred on it. Write lam = p/η, proportional to r² at fixed p, and sg = √(1 + lam). Let U₀ < 0 be the s function's point-nucleus attraction integral.

These attraction integrals are taken as given: U₀/sg for the s function, and (U₀/sg)(1 − 1/(3·sg²)) for the ℓ=1 function of the same exponent, whose point-nucleus value is (2/3)U₀. The finite-size shift is the integral minus its point-nucleus value; for the s function it is ΔU = |U₀|(1 − 1/sg).
-/

open Real

namespace AttractionIntegralsAndFiniteSizeShifts

/-- Along the z axis, the sum of the squared distances from two Gaussian centres, weighted by the positive exponents g and q, equals the constant g·q·(Az − Bz)²/(g + q) plus (g + q) times the squared distance from the weighted centre (g·Az + q·Bz)/(g + q). -/
theorem gaussian_product_exponent_along_one_axis (g q zc Az Bz : ℝ) (hg : 0 < g) (hq : 0 < q) :
    g * (zc - Az) ^ 2 + q * (zc - Bz) ^ 2 = g * q * (Az - Bz) ^ 2 / (g + q) + (g + q) * (zc - (g * Az + q * Bz) / (g + q)) ^ 2 := by
  field_simp
  ring

/-- For lam > 0 and a nonzero relative s shift S = ΔU/|U₀| = 1 − 1/√(1 + lam), the quantity 2·lam·(dS/dlam)/S equals (1 + √(1 + lam))/(1 + lam). Since lam ∝ r², this quantity is d ln ΔU / d ln r at fixed electron exponent and nuclear charge. -/
theorem s_shift_local_power_law_in_nuclear_radius (lam : ℝ) (hlam : 0 < lam) (hne : 1 - 1 / √(1 + lam) ≠ 0) :
    2 * lam * deriv (fun lam ↦ 1 - 1 / √(1 + lam)) lam / (1 - 1 / √(1 + lam)) = (1 + √(1 + lam)) / (1 + lam) := by
  have hder : HasDerivAt (fun lam ↦ 1 - 1 / √(1 + lam)) _ lam :=
    ((hasDerivAt_const _ 1).fun_div (((hasDerivAt_id' _).const_add 1).sqrt (by positivity)) (by positivity)).const_sub 1
  rw [hder.deriv]
  grind

/-- For sg > 0, the finite-size shift of the centred ℓ=1 function in units of |U₀|, namely 2/3 − (1 − 1/(3·sg²))/sg, equals (sg − 1)²(2·sg + 1)/(3·sg³). -/
theorem l_one_shift_factored_form (sg : ℝ) (hsg : 0 < sg) :
    2 / 3 - (1 - 1 / (3 * sg ^ 2)) / sg = (sg - 1) ^ 2 * (2 * sg + 1) / (3 * sg ^ 3) := by
  field_simp
  ring

end AttractionIntegralsAndFiniteSizeShifts
